import Mathlib

/-!
# Weibull slope of a gate oxide with pre-existing defects

An oxide film of N columns, each n cells thick, fails once defects fill a column. Cells are occupied independently with probability p = p₀+(t/T)^a, where p₀ is the initial vacancy occupation, t time, T the defect generation time scale and a the generation exponent. For pⁿ ≪ 1 the cumulative hazard, including time-zero failures, is H = Npⁿ. With x = (p−p₀)/p₀, the ratio of generated to initial defects, the Weibull slope d(ln H)/d(ln t) is n·a·x/(1+x), and d/d(ln t) = a·x·d/dx.

For a target hazard H*, set lam = ln(1/p₀) and ncs = ln(N/H*)/lam, the threshold thickness in cells for a positive lifetime. At a continuous thickness of m > ncs cells, the Weibull slope at the target is m·a·(1−exp(−lam+lam·ncs/m)). The theorems take both slope formulas as given.
-/

open Real

namespace WeibullSlopeOfAGateOxide

/-- For positive x, a and n, applying a·x·d/dx, the derivative with respect to ln t, to the Weibull slope n·a·x/(1+x) gives the curvature n·a²·x/(1+x)² of the Weibull plot. -/
theorem weibull_plot_curvature (x a n : ℝ) (hx : 0 < x) (ha : 0 < a) (hn : 0 < n) :
    a * x * deriv (fun x ↦ n * a * x / (1 + x)) x = n * a ^ 2 * x / (1 + x) ^ 2 := by
  have hder : HasDerivAt (fun x ↦ n * a * x / (1 + x)) _ x :=
    ((hasDerivAt_id' _).const_mul (n * a)).fun_div ((hasDerivAt_id' _).const_add 1) (by positivity)
  rw [hder.deriv]
  ring

/-- For positive a, lam and ncs, the expression for the Weibull slope at the target hazard has derivative a·lam with respect to the thickness in cells m at the threshold m = ncs. -/
theorem weibull_slope_thickness_derivative_at_threshold (a lam ncs : ℝ) (ha : 0 < a) (hlam : 0 < lam) (hncs : 0 < ncs) :
    deriv (fun m ↦ m * a * (1 - exp ((-lam) + lam * ncs / m))) ncs = a * lam := by
  have hder : HasDerivAt (fun m ↦ m * a * (1 - exp ((-lam) + lam * ncs / m))) _ ncs :=
    ((hasDerivAt_id' _).mul_const a).fun_mul ((((hasDerivAt_const _ (lam * ncs)).fun_div (hasDerivAt_id' _) (by positivity)).const_add (-lam)).exp.const_sub 1)
  rw [hder.deriv]
  simp only [Real.exp_add, Real.exp_sub, Real.exp_neg]
  field_simp
  ring

end WeibullSlopeOfAGateOxide
